import Mathlib

/-!
# Apparent and true recrystallised fraction from the resistance of a film

A recrystallising copper film mixes untransformed and transformed metal of fixed resistivities a and b, with area-weighted mean mb. X is the transformed area fraction. The contrast, da or u, is (a−b)/((a+b)/2); qa is the total fractional drop (a−b)/a. In units of (a+b)/2, ri and rf are the two resistivities and rd is Hashin's effective resistivity for transformed discs coated with untransformed rings.

The apparent fraction is the resistance drop so far divided by the total drop. For an isotropic film it is X + X(1−X)u/2 to first order in u. This relation and Hashin's formula are taken as given.

In the current theorem only, a is the mean resistivity, g a Fourier amplitude of the resistivity times the mean current density (along x), th the wavevector's angle to x, and jx, jy that mode's first-order current density components.
-/

open Real

namespace ApparentAndTrueRecrystallisedFractionFrom

/-- The contrast da follows from the total fractional drop qa as da = qa/(1 − qa/2). -/
theorem contrast_from_total_fractional_drop (a b da qa : ℝ) (ha : 0 < a) (hb : 0 < b) (hne : 1 - qa / 2 ≠ 0)
    (eda : da = (a - b) / ((a + b) / 2)) (eqa : qa = (a - b) / a) :
    da = qa / (1 - qa / 2) := by
  subst eqa eda
  grind

/-- The first-order current density with components jx = −(g/a) sin²(th) and jy = (g/a) sin(th) cos(th) is perpendicular to the wavevector direction (cos th, sin th). -/
theorem current_correction_perpendicular_to_wavevector (a g th jx jy : ℝ) (ha : 0 < a) (hg : 0 < g) (hth : 0 < th)
    (ejx : jx = (-(g / a)) * (sin th) ^ 2) (ejy : jy = g / a * sin th * cos th) :
    cos th * jx + sin th * jy = 0 := by
  subst ejy ejx
  ring

/-- For resistivities a and b with area fractions 1 − X and X, the variance about the mean mb is X(1 − X)(a − b)². -/
theorem resistivity_variance_of_two_metal_mixture (X a b mb : ℝ) (hX : 0 < X) (ha : 0 < a) (hb : 0 < b) (emb : mb = (1 - X) * a + X * b) :
    (1 - X) * (a - mb) ^ 2 + X * (b - mb) ^ 2 = X * (1 - X) * (a - b) ^ 2 := by
  subst emb
  ring

/-- With ri = 1 + u/2, rf = 1 − u/2 and Hashin's coated-disc resistivity rd, the apparent fraction (ri − rd)/u equals X(1 + u/2)/(1 + Xu/2). -/
theorem coated_disc_apparent_fraction (X u rf ri rd : ℝ) (hX : 0 < X) (hu : 0 < u) (hne : (1 + X) * ri + (1 - X) * rf ≠ 0)
    (erf : rf = 1 - u / 2) (eri : ri = 1 + u / 2)
    (erd : rd = ri * ((1 - X) * ri + (1 + X) * rf) / ((1 + X) * ri + (1 - X) * rf)) :
    (ri - rd) / u = X * (1 + u / 2) / (1 + X * u / 2) := by
  subst erd eri erf
  grind

/-- The derivative of the coated-disc apparent fraction with respect to the contrast u, at u = 0, is X(1 − X)/2. -/
theorem coated_disc_first_order_coefficient (X : ℝ) (hX : 0 < X) (hne : 1 + X * 0 / 2 ≠ 0) :
    deriv (fun u ↦ X * (1 + u / 2) / (1 + X * u / 2)) 0 = X * (1 - X) / 2 := by
  have hder : HasDerivAt (fun u ↦ X * (1 + u / 2) / (1 + X * u / 2)) _ 0 :=
    ((((hasDerivAt_id' _).div_const 2).const_add 1).const_mul X).fun_div ((((hasDerivAt_id' _).const_mul X).div_const 2).const_add 1) (by positivity)
  rw [hder.deriv]
  ring

/-- The film's first-order bias X(1 − X)u/2, the excess of the apparent over the true fraction, has zero derivative with respect to X at X = 1/2. -/
theorem first_order_bias_stationary_at_half_transformation (u : ℝ) (hu : 0 < u) :
    deriv (fun X ↦ X * (1 - X) * u / 2) (1 / 2) = 0 := by
  have hder : HasDerivAt (fun X ↦ X * (1 - X) * u / 2) _ (1 / 2) :=
    (((hasDerivAt_id' _).fun_mul ((hasDerivAt_id' _).const_sub 1)).mul_const u).div_const 2
  rw [hder.deriv]
  ring

/-- At X = 1/2 the film's first-order bias X(1 − X)u/2 equals u/8. -/
theorem first_order_bias_at_half_transformation (u : ℝ) (hu : 0 < u) :
    1 / 2 * (1 - 1 / 2) * u / 2 = u / 8 := by
  ring

/-- Here X stands for the apparent fraction that is read off. Putting the corrected fraction X − X(1 − X)u/2 back into the film's first-order relation gives an expression whose derivative with respect to u vanishes at u = 0. -/
theorem film_correction_round_trip_has_no_first_order_term (X : ℝ) (hX : 0 < X) :
    deriv (fun u ↦ X - X * (1 - X) * u / 2 + (X - X * (1 - X) * u / 2) * (1 - (X - X * (1 - X) * u / 2)) * u / 2) 0 = 0 := by
  have hder : HasDerivAt (fun u ↦ X - X * (1 - X) * u / 2 + (X - X * (1 - X) * u / 2) * (1 - (X - X * (1 - X) * u / 2)) * u / 2) _ 0 :=
    ((((hasDerivAt_id' _).const_mul (X * (1 - X))).div_const 2).const_sub X).fun_add (((((((hasDerivAt_id' _).const_mul (X * (1 - X))).div_const 2).const_sub X).fun_mul (((((hasDerivAt_id' _).const_mul (X * (1 - X))).div_const 2).const_sub X).const_sub 1)).fun_mul (hasDerivAt_id' _)).div_const 2)
  rw [hder.deriv]
  ring

end ApparentAndTrueRecrystallisedFractionFrom
